import Mathlib

/-!
# Valence balance of hydrogenated silicon nitride

Hydrogenated silicon nitride is modelled as one connected network: Si forms four single bonds, N three and H one. Every bond is Si–N, Si–H or N–H, and none dangles. Per Si atom, a counts Si–H bonds and b counts N–H bonds, giving 4−a Si–N bonds and x = (4−a+b)/3 nitrogen atoms. The atomic fraction of hydrogen is hh, and q = (b−a)/(b+a). For random placement, w is the statistical weight factor per hydrogen on a nitrogen, so N, NH and NH₂ occur in the ratio 1:3w:3w². Where chlorine is allowed, cc counts Si–Cl bonds per Si atom, and a+cc replaces a in counting silicon valences. The chlorosilane precursor has kk hydrogen and 4−kk chlorine atoms and reacts with NH₃, releasing HCl and H₂.
-/

open Real

namespace ValenceBalanceOfHydrogenatedSiliconNitride

/-- Per Si atom, the number 4−a of Si–N bonds minus the number 1+x of Si and N atoms equals (5−2a−b)/3. In a large connected network this difference counts the independent rings per Si atom. -/
theorem independent_rings_per_silicon (a b : ℝ) (ha : 0 < a) (hb : 0 < b) :
    4 - a - (1 + (4 - a + b) / 3) = (5 - 2 * a - b) / 3 := by
  ring

/-- The atomic fraction of hydrogen, (a+b)/(1+x+a+b), equals 3(a+b)/(7+2a+4b). -/
theorem hydrogen_fraction_from_bond_counts (a b : ℝ) (ha : 0 < a) (hb : 0 < b) (hne : 1 + (4 - a + b) / 3 + a + b ≠ 0) :
    (a + b) / (1 + (4 - a + b) / 3 + a + b) = 3 * (a + b) / (7 + 2 * a + 4 * b) := by
  grind

/-- The total number of atoms per Si atom, 1+x+a+b, equals the hydrogen-free value 7/3 times 1+η, where η = (2a+4b)/7. -/
theorem total_atoms_per_silicon (a b : ℝ) (ha : 0 < a) (hb : 0 < b) :
    1 + (4 - a + b) / 3 + a + b = 7 / 3 * (1 + (2 * a + 4 * b) / 7) := by
  ring

/-- With q = (b−a)/(b+a) and the hydrogen fraction hh = 3(a+b)/(7+2a+4b), the expression 4/3 + 7·q·hh/(3(3−(3+q)·hh)) equals the nitrogen content (4−a+b)/3. -/
theorem nitrogen_content_from_hydrogen_fraction_and_bond_asymmetry (a b : ℝ) (ha : 0 < a) (hb : 0 < b)
    (hne : 3 * (3 - (3 + (b - a) / (a + b)) * (3 * (a + b) / (7 + 2 * a + 4 * b))) ≠ 0) :
    4 / 3 + 7 * ((b - a) / (a + b)) * (3 * (a + b) / (7 + 2 * a + 4 * b)) / (3 * (3 - (3 + (b - a) / (a + b)) * (3 * (a + b) / (7 + 2 * a + 4 * b)))) = (4 - a + b) / 3 := by
  field_simp
  ring

/-- At fixed hydrogen fraction hh > 0 and for q > 0, the nitrogen excess x − 4/3 = 7·q·hh/(3(3−(3+q)·hh)) has the derivative 7·hh·(1−hh)/(3−(3+q)·hh)² with respect to q, provided the denominator is nonzero. -/
theorem derivative_of_nitrogen_excess_in_bond_asymmetry (q hh : ℝ) (hq : 0 < q) (hhh : 0 < hh) (hne : 3 * (3 - (3 + q) * hh) ≠ 0)
    (hne1 : (3 - (3 + q) * hh) ^ 2 ≠ 0) :
    deriv (fun q ↦ 7 * q * hh / (3 * (3 - (3 + q) * hh))) q = 7 * hh * (1 - hh) / (3 - (3 + q) * hh) ^ 2 := by
  have hder : HasDerivAt (fun q ↦ 7 * q * hh / (3 * (3 - (3 + q) * hh))) _ q :=
    (((hasDerivAt_id' _).const_mul 7).mul_const hh).fun_div (((((hasDerivAt_id' _).const_add 3).mul_const hh).const_sub 3).const_mul 3) hne
  rw [hder.deriv]
  field_simp
  ring

/-- Per Si atom, the number of N–H bonds minus the number of N atoms, b−x, equals (2b+a−4)/3. -/
theorem nh_bonds_minus_nitrogen_atoms (a b : ℝ) (ha : 0 < a) (hb : 0 < b) :
    b - (4 - a + b) / 3 = (2 * b + a - 4) / 3 := by
  ring

/-- For random placement of hydrogen, the share of N–H bonds that belong to NH₂ groups, 6w²/(3w+6w²), equals 2w/(1+2w). -/
theorem share_of_nh_bonds_in_nh2_for_random_placement (w : ℝ) (hw : 0 < w) :
    6 * w ^ 2 / (3 * w + 6 * w ^ 2) = 2 * w / (1 + 2 * w) := by
  field_simp
  ring

/-- Per Si atom, take the hydrogen in the film, in 4−kk−cc molecules of HCl and in kk−a molecules of H₂, and subtract the precursor's kk hydrogens. One third of the result, the number of NH₃ molecules consumed, equals (4−a−cc+b)/3, independent of kk. -/
theorem hydrogen_balance_gives_precursor_independent_nitrogen_content (a b cc kk : ℝ) (ha : 0 < a) (hb : 0 < b) (hcc : 0 < cc) (hkk : 0 < kk) :
    (a + b + (4 - kk - cc) + 2 * (kk - a) - kk) / 3 = (4 - a - cc + b) / 3 := by
  ring

/-- For a film that keeps both Si–H bonds of dichlorosilane (a = 2) and lies at the connectivity limit b = 1−2·cc, the nitrogen content (4−a−cc+b)/3 equals 1−cc. -/
theorem dichlorosilane_nitrogen_content_at_connectivity_limit (cc : ℝ) (hcc : 0 < cc) :
    (4 - 2 - cc + (1 - 2 * cc)) / 3 = 1 - cc := by
  ring

end ValenceBalanceOfHydrogenatedSiliconNitride
